import Mathlib

/-!
# Minimum vapour pressure over a solid AB when B₂ dissociates into atoms

A solid AB of fixed composition, such as CdSe, is in equilibrium at fixed temperature with an ideal vapour of A, B₂ and B. For AB(s) ⇌ A + ½B₂ the equilibrium constant is Ks = p_A·√p_B₂. For B₂ ⇌ 2B it is K_d = p_B²/p_B₂, and kap = √K_d. Pressures are not divided by a standard pressure.

With x = √p_B₂, the partial pressures are p_A = Ks/x, p_B₂ = x² and p_B = kap·x, so the total pressure is P = Ks/x + x² + kap·x.

Without B atoms, P is smallest at x₀ = (Ks/2)^(1/3). The parameter w = kap/x₀ is the ratio p_B/p_B₂ at x₀. With B atoms and u = x/x₀, the condition for the minimum becomes the cubic 2u³ + w·u² − 2 = 0, whose positive root is 1 − w/6 to first order in w.
-/

open Real

namespace MinimumVapourPressureOverASolid

/-- For positive x, Ks and kap, x times the derivative of the total pressure with respect to x equals −Ks/x + 2x² + kap·x, that is, −p_A + 2p_B₂ + p_B. -/
theorem scaled_derivative_of_total_pressure (x Ks kap : ℝ) (hx : 0 < x) (hKs : 0 < Ks) (hkap : 0 < kap) :
    x * deriv (fun x ↦ Ks / x + x ^ 2 + kap * x) x = (-Ks) / x + 2 * x ^ 2 + kap * x := by
  have hder : HasDerivAt (fun x ↦ Ks / x + x ^ 2 + kap * x) _ x :=
    (((hasDerivAt_const _ Ks).fun_div (hasDerivAt_id' _) (by positivity)).fun_add ((hasDerivAt_id' _).fun_pow 2)).fun_add ((hasDerivAt_id' _).const_mul kap)
  rw [hder.deriv]
  field_simp
  ring

/-- For w > 0, the left side 2u³ + w·u² − 2 of the condition for the pressure minimum, evaluated at the first-order approximation u = 1 − w/6, equals −(w²/6)(1 − w/9). -/
theorem cubic_residual_at_first_order_root (w : ℝ) (hw : 0 < w) :
    2 * (1 - w / 6) ^ 3 + w * (1 - w / 6) ^ 2 - 2 = (-w ^ 2) / 6 * (1 - w / 9) := by
  ring

end MinimumVapourPressureOverASolid
